import Mathlib

/-!
# Film modulus from thermoelastic slopes on two substrates

A thin film is bonded to a substrate so thick that it keeps its free thermal expansion. The film is linear elastic, its stress is equi-biaxial, and tension is positive. The thermoelastic slope is the derivative of film stress with respect to temperature. For a constant modulus it equals the biaxial modulus times the difference between the substrate and film expansion coefficients. The deduced modulus is the difference of the slopes on substrates 1 and 2, divided by x1 − x2.

Here x1 and x2 are the linear expansion coefficients of the substrates, and xf is that of the film. mm is a biaxial modulus of the film, and rr is the ratio of the modulus of a differently oriented film to mm. For a film that softens on heating, tau is the temperature minus a reference temperature, mm(1 − bb·tau) is the modulus, and ee is the elastic strain at tau = 0.
-/

open Real

namespace FilmModulusFromThermoelasticSlopesOn

/-- If the film has modulus mm on substrate 1 and rr·mm on substrate 2, the modulus deduced from the two slopes is mm·(1 + (1 − rr)(xf − x2)/(x2 − x1)). -/
theorem deduced_modulus_with_other_orientation_on_substrate_two (x1 x2 xf mm rr : ℝ) (hx1 : 0 < x1) (hx2 : 0 < x2) (hxf : 0 < xf) (hmm : 0 < mm)
    (hrr : 0 < rr) (hne : x1 - x2 ≠ 0) (hne1 : x2 - x1 ≠ 0) :
    (mm * (x1 - xf) - rr * mm * (x2 - xf)) / (x1 - x2) = mm * (1 + (1 - rr) * (xf - x2) / (x2 - x1)) := by
  field_simp
  ring

/-- If the film has modulus rr·mm on substrate 1 and mm on substrate 2, the modulus deduced from the two slopes is mm·(1 − (1 − rr)(xf − x1)/(x2 − x1)). -/
theorem deduced_modulus_with_other_orientation_on_substrate_one (x1 x2 xf mm rr : ℝ) (hx1 : 0 < x1) (hx2 : 0 < x2) (hxf : 0 < xf) (hmm : 0 < mm)
    (hrr : 0 < rr) (hne : x1 - x2 ≠ 0) (hne1 : x2 - x1 ≠ 0) :
    (rr * mm * (x1 - xf) - mm * (x2 - xf)) / (x1 - x2) = mm * (1 - (1 - rr) * (xf - x1) / (x2 - x1)) := by
  field_simp
  ring

/-- For a film on substrate 1 whose modulus falls linearly with temperature, the thermoelastic slope at the reference temperature is mm·(x1 − xf − bb·ee). -/
theorem thermoelastic_slope_of_strained_softening_film (x1 xf mm bb ee : ℝ) (hx1 : 0 < x1) (hxf : 0 < xf) (hmm : 0 < mm) (hbb : 0 < bb) :
    deriv (fun tau ↦ mm * (1 - bb * tau) * (ee + (x1 - xf) * tau)) 0 = mm * (x1 - xf - bb * ee) := by
  have hder : HasDerivAt (fun tau ↦ mm * (1 - bb * tau) * (ee + (x1 - xf) * tau)) _ 0 :=
    ((((hasDerivAt_id' _).const_mul bb).const_sub 1).const_mul mm).fun_mul (((hasDerivAt_id' _).const_mul (x1 - xf)).const_add ee)
  rw [hder.deriv]
  ring

end FilmModulusFromThermoelasticSlopesOn
